import Mathlib

/-!
# Creation and decay of independent particles: generating function and variance

Particles in a region are created at constant rate ar, and each decays independently at rate kr. The probability P(n) of counting n particles at time t obeys the master equation dP(n)/dt = ar·P(n−1) + kr·(n+1)·P(n+1) − (ar + kr·n)·P(n), with P(−1) = 0. The generating function is G = Σ ssⁿ·P(n), with variable ss; p0, p1, p2 are P(0), P(1), P(2) at one instant.

Let nn be the initial count and LL = ar/kr the stationary mean, which is also the stationary variance. With the survival probability q = exp(−kr·t), the variance of the count is (1 − q)(nn·q + LL), a formula taken as given here. For nn > LL it peaks at q = (nn − LL)/(2·nn). All variables in the theorems are positive reals.
-/

open Real

namespace CreationAndDecayOfIndependentParticles

/-- When only the counts 0, 1 and 2 have nonzero probability, so that G = p0 + p1·ss + p2·ss², the right sides of the master equation for n = 0 to 3, weighted by ssⁿ, sum to (ss − 1)(ar·G − kr·∂G/∂ss). -/
theorem master_equation_generating_function_for_counts_up_to_two (ss ar kr p0 p1 p2 : ℝ) (hss : 0 < ss) (har : 0 < ar) (hkr : 0 < kr) (hp0 : 0 < p0)
    (hp1 : 0 < p1) (hp2 : 0 < p2) :
    kr * p1 - ar * p0 + ss * (ar * p0 + 2 * kr * p2 - (ar + kr) * p1) + ss ^ 2 * (ar * p1 - (ar + 2 * kr) * p2) + ss ^ 3 * ar * p2 = (ss - 1) * (ar * (p0 + p1 * ss + p2 * ss ^ 2) - kr * deriv (fun ss ↦ p0 + p1 * ss + p2 * ss ^ 2) ss) := by
  have hder : HasDerivAt (fun ss ↦ p0 + p1 * ss + p2 * ss ^ 2) _ ss :=
    (((hasDerivAt_id' _).const_mul p1).const_add p0).fun_add (((hasDerivAt_id' _).fun_pow 2).const_mul p2)
  rw [hder.deriv]
  ring

/-- At q = (nn − LL)/(2·nn), the variance expression (1 − q)(nn·q + LL) equals (nn + LL)²/(4·nn). -/
theorem variance_value_at_peak_survival_probability (LL nn : ℝ) (hLL : 0 < LL) (hnn : 0 < nn) :
    (1 - (nn - LL) / (2 * nn)) * (nn * ((nn - LL) / (2 * nn)) + LL) = (nn + LL) ^ 2 / (4 * nn) := by
  field_simp
  ring

/-- The value (nn + LL)²/(4·nn), which is the peak variance when nn > LL, minus the stationary variance LL equals (nn − LL)²/(4·nn). -/
theorem peak_variance_minus_stationary_variance (LL nn : ℝ) (hLL : 0 < LL) (hnn : 0 < nn) :
    (nn + LL) ^ 2 / (4 * nn) - LL = (nn - LL) ^ 2 / (4 * nn) := by
  field_simp
  ring

end CreationAndDecayOfIndependentParticles
